import Mathlib

/-!
# Electroless Ni–P deposition: phosphorus fractions and weighted inverse Tafel slopes

In electroless Ni–P plating at open circuit, hypophosphite oxidation balances three cathodic reactions: nickel deposition, phosphorus deposition and hydrogen evolution. Each obeys a Tafel law; ba, bn, bp, bh are their respective positive slopes (potential change per factor e in current). An, Ap, Ah are the positive cathodic current densities for nickel, phosphorus and hydrogen. Their sum Atot equals the anodic current density, so An/Atot, Ap/Atot, Ah/Atot are the current shares.

rr is the deposit's atomic ratio P/Ni; Ma and Mb are the atomic masses of phosphorus and nickel, respectively. Dsym = 1/bp − 1/bn is minus the derivative of ln rr with respect to potential at fixed pH. Ssym is 1/ba plus the share-weighted sum of inverse cathodic slopes. SNsym is Ssym with bp replaced by bn; SPsym is Ssym with bn replaced by bp. These sums enter the pH response of rr.
-/

open Real

namespace ElectrolessNiPDepositionPhosphorusFractions

/-- For a positive P/Ni ratio rr, the atomic fraction of phosphorus x = rr/(1 + rr) satisfies rr · dx/d(rr) = x(1 − x). -/
theorem atomic_fraction_response_to_atomic_ratio (rr : ℝ) (hrr : 0 < rr) :
    rr * deriv (fun rr ↦ rr / (1 + rr)) rr = rr / (1 + rr) * (1 - rr / (1 + rr)) := by
  have hder : HasDerivAt (fun rr ↦ rr / (1 + rr)) _ rr :=
    (hasDerivAt_id' _).fun_div ((hasDerivAt_id' _).const_add 1) (by positivity)
  rw [hder.deriv]
  field_simp

/-- For a positive P/Ni ratio rr and positive atomic masses, the mass fraction of phosphorus W = rr·Ma/(Mb + rr·Ma) satisfies rr · dW/d(rr) = W(1 − W). -/
theorem mass_fraction_response_to_atomic_ratio (rr Ma Mb : ℝ) (hrr : 0 < rr) (hMa : 0 < Ma) (hMb : 0 < Mb) :
    rr * deriv (fun rr ↦ rr * Ma / (Mb + rr * Ma)) rr = rr * Ma / (Mb + rr * Ma) * (1 - rr * Ma / (Mb + rr * Ma)) := by
  have hder : HasDerivAt (fun rr ↦ rr * Ma / (Mb + rr * Ma)) _ rr :=
    ((hasDerivAt_id' _).mul_const Ma).fun_div (((hasDerivAt_id' _).mul_const Ma).const_add Mb) (by positivity)
  rw [hder.deriv]
  field_simp

/-- Subtracting Dsym times the phosphorus current share from the weighted sum of inverse Tafel slopes Ssym gives SNsym, the same sum with the nickel slope used for both deposition reactions. -/
theorem inverse_slope_sum_minus_phosphorus_share_term (ba bn bp bh An Ap Ah Atot Dsym SNsym Ssym : ℝ) (hba : 0 < ba) (hbn : 0 < bn)
    (hbp : 0 < bp) (hbh : 0 < bh) (hAn : 0 < An) (hAp : 0 < Ap) (hAh : 0 < Ah)
    (eAtot : Atot = An + Ap + Ah) (eDsym : Dsym = 1 / bp - 1 / bn)
    (eSNsym : SNsym = 1 / ba + (An + Ap) / (Atot * bn) + Ah / (Atot * bh))
    (eSsym : Ssym = 1 / ba + (An / bn + Ap / bp + Ah / bh) / Atot) :
    Ssym - Dsym * Ap / Atot = SNsym := by
  subst eSsym eSNsym eDsym eAtot
  field_simp
  ring

/-- Adding Dsym times the nickel current share to the weighted sum of inverse Tafel slopes Ssym gives SPsym, the same sum with the phosphorus slope used for both deposition reactions. -/
theorem inverse_slope_sum_plus_nickel_share_term (ba bn bp bh An Ap Ah Atot Dsym SPsym Ssym : ℝ) (hba : 0 < ba) (hbn : 0 < bn)
    (hbp : 0 < bp) (hbh : 0 < bh) (hAn : 0 < An) (hAp : 0 < Ap) (hAh : 0 < Ah)
    (eAtot : Atot = An + Ap + Ah) (eDsym : Dsym = 1 / bp - 1 / bn)
    (eSPsym : SPsym = 1 / ba + (An + Ap) / (Atot * bp) + Ah / (Atot * bh))
    (eSsym : Ssym = 1 / ba + (An / bn + Ap / bp + Ah / bh) / Atot) :
    Ssym + Dsym * An / Atot = SPsym := by
  subst eSsym eSPsym eDsym eAtot
  field_simp
  ring

end ElectrolessNiPDepositionPhosphorusFractions
